import Mathlib

/-!
# Threshold shift per decade in a floating-gate cell with a leaking blocking dielectric

A floating gate is programmed at constant control-gate voltage (Vx or Vs). Electrons enter through the tunnel oxide and leak through the blocking layer, both trap-free parallel-plate capacitors, with Fowler–Nordheim currents ∝ E²exp(−B/E) at field E.

The oxide has capacitance Cox, thickness toxs, field Fs or Fc, and B=Bs. The blocking layer has capacitance Ccg, thickness ds, field Fbs, and B=Bbs. The coupling ratio is acs=Ccg/(Cox+Ccg); Dx is the threshold measured from the uncharged cell's.

With r the ratio of leaking to injected current, u=exp(Bs/Fs) obeys du/dt=Gs·(1−r), so Gs is its leak-free growth rate. For constant r=rs, u goes from u0s at time zero to uc at time ts. The leak's growth exponent is p=d(ln r)/d(ln u). With z=ln u, ps and qs are the coefficients of a trial form r=exp(ps·z+qs·z²). In the theorems, log is the natural logarithm.
-/

open Real

namespace ThresholdShiftPerDecadeInA

/-- With the channel grounded and the floating gate at potential Ccg/(Cox + Ccg)·(Vx − Dx), the floating-gate charges on the two capacitors add up to −Ccg·Dx. -/
theorem floating_gate_charge_from_threshold (Cox Ccg Vx Dx : ℝ) (hCox : 0 < Cox) (hCcg : 0 < Ccg) (hVx : 0 < Vx) (hDx : 0 < Dx) :
    Cox * (Ccg / (Cox + Ccg)) * (Vx - Dx) + Ccg * (Ccg / (Cox + Ccg) * (Vx - Dx) - Vx) = (-Ccg) * Dx := by
  field_simp
  ring

/-- For a constant leak fraction rs, with uc = u0s + Gs·(1 − rs)·ts and oxide field Fc = Bs/ln uc, the threshold Vx − toxs·Fc/acs has the slope ln 10·toxs·Fc²/(acs·Bs)·(1 − u0s/uc) per decade of time. The leak fraction enters this expression only through uc and Fc. -/
theorem threshold_slope_per_decade_at_constant_leak_fraction (Vx Bs Gs ts toxs acs u0s rs uc Fc : ℝ) (hVx : 0 < Vx) (hBs : 0 < Bs) (hGs : 0 < Gs)
    (hts : 0 < ts) (htoxs : 0 < toxs) (hacs : 0 < acs) (hu0s : 0 < u0s) (hrs : 0 < rs)
    (hne : log uc ≠ 0) (hne1 : log (u0s + Gs * (1 - rs) * ts) ≠ 0) (hne2 : uc ≠ 0)
    (euc : uc = u0s + Gs * (1 - rs) * ts) (eFc : Fc = Bs / log uc) :
    log 10 * ts * deriv (fun ts ↦ Vx - toxs * (Bs / log (u0s + Gs * (1 - rs) * ts)) / acs) ts = log 10 * toxs * Fc ^ 2 / (acs * Bs) * (1 - u0s / uc) := by
  subst eFc euc
  have hder : HasDerivAt (fun ts ↦ Vx - toxs * (Bs / log (u0s + Gs * (1 - rs) * ts)) / acs) _ ts :=
    ((((hasDerivAt_const _ Bs).fun_div ((((hasDerivAt_id' _).const_mul (Gs * (1 - rs))).const_add u0s).log (by positivity)) hne1).const_mul toxs).div_const acs).const_sub Vx
  rw [hder.deriv]
  grind

/-- At fixed Vs, with blocking field Fbs = (Vs − toxs·Fs)/ds, the growth exponent p, written as −Fs²/Bs times the derivative of ln r with respect to Fs (the additive constant in ln r omitted), equals 1 + 2·Fs/Bs + (toxs/ds)·(Fs²/Bs)·(2/Fbs + Bbs/Fbs²). -/
theorem leak_growth_exponent_in_terms_of_fields (Bs Bbs toxs ds Fs Vs Fbs : ℝ) (hBs : 0 < Bs) (hBbs : 0 < Bbs) (htoxs : 0 < toxs)
    (hds : 0 < ds) (hFs : 0 < Fs) (hVs : 0 < Vs) (hne : (Vs - toxs * Fs) / ds ≠ 0)
    (hne1 : Fbs ≠ 0) (hne2 : Fbs ^ 2 ≠ 0) (eFbs : Fbs = (Vs - toxs * Fs) / ds) :
    (-(Fs ^ 2 / Bs)) * deriv (fun Fs ↦ 2 * log ((Vs - toxs * Fs) / ds) - Bbs / ((Vs - toxs * Fs) / ds) - 2 * log Fs + Bs / Fs) Fs = 1 + 2 * Fs / Bs + toxs / ds * (Fs ^ 2 / Bs) * (2 / Fbs + Bbs / Fbs ^ 2) := by
  subst eFbs
  have hder : HasDerivAt (fun Fs ↦ 2 * log ((Vs - toxs * Fs) / ds) - Bbs / ((Vs - toxs * Fs) / ds) - 2 * log Fs + Bs / Fs) _ Fs :=
    ((((((((hasDerivAt_id' _).const_mul toxs).const_sub Vs).div_const ds).log hne).const_mul 2).fun_sub ((hasDerivAt_const _ Bbs).fun_div ((((hasDerivAt_id' _).const_mul toxs).const_sub Vs).div_const ds) hne)).fun_sub (((hasDerivAt_id' _).log (by positivity)).const_mul 2)).fun_add ((hasDerivAt_const _ Bs).fun_div (hasDerivAt_id' _) (by positivity))
  rw [hder.deriv]
  field_simp
  ring

/-- For the trial form r = exp(ps·z + qs·z²) with ps, qs and z positive, where p = ps + 2·qs·z and dp/dz = 2·qs, the derivative of u·r/(1 + p) with respect to u = exp z equals r·[1 − 2·qs/(1 + p)²]. -/
theorem derivative_of_delay_estimate_for_log_quadratic_leak (ps qs z : ℝ) (hps : 0 < ps) (hqs : 0 < qs) (hz : 0 < z) :
    deriv (fun z ↦ exp z * exp (ps * z + qs * z ^ 2) / (1 + ps + 2 * qs * z)) z / exp z = exp (ps * z + qs * z ^ 2) * (1 - 2 * qs / (1 + ps + 2 * qs * z) ^ 2) := by
  have hder : HasDerivAt (fun z ↦ exp z * exp (ps * z + qs * z ^ 2) / (1 + ps + 2 * qs * z)) _ z :=
    ((hasDerivAt_id' _).exp.fun_mul (((hasDerivAt_id' _).const_mul ps).fun_add (((hasDerivAt_id' _).fun_pow 2).const_mul qs)).exp).fun_div (((hasDerivAt_id' _).const_mul (2 * qs)).const_add (1 + ps)) (by positivity)
  rw [hder.deriv]
  field_simp
  ring

end ThresholdShiftPerDecadeInA
